import Mathlib

/-!
# Energy scale of a warped Dirac cone from one contour: dependence on the energy and error propagation

A model Bi₂Te₃ surface has the warped Dirac cone E² = v²k² + λ²k⁶cos²3θ, with v, λ > 0. An upper-band contour of energy En has wave-vector radius a at θ = 0 and b at θ = π/6. These readings give vf = En/b (the parameter v), Sf = √(1 − a²/b²) (the largest out-of-plane spin polarization ⟨σz⟩), lamf = En·Sf/a³ (the warping parameter λ) and the energy scale Esf = vf·√(vf/lamf).

The errors of En, a and b are independent and propagated to first order. Their relative standard uncertainties are e1, e2 and e3, respectively, and g stands for the amplification factor a²/(b² − a²). Taken as given are the relative variances e1² + e3² of vf and e1² + (3 + g)²e2² + g²e3² of lamf, and the covariance e1² − g·e3² of their logarithms.
-/

open Real

namespace EnergyScaleOfAWarpedDirac

/-- At fixed radii a and b, the logarithmic derivative of the inferred energy scale with respect to the contour energy is one: (En/Esf)·∂Esf/∂En = 1. -/
theorem energy_scale_log_derivative_in_energy_eq_one (En a b Sf lamf vf Esf : ℝ) (hEn : 0 < En) (ha : 0 < a) (hb : 0 < b) (hne : lamf ≠ 0)
    (hne1 : Esf ≠ 0) (hne2 : En * √(1 - a ^ 2 / b ^ 2) / a ^ 3 ≠ 0)
    (eSf : Sf = √(1 - a ^ 2 / b ^ 2)) (elamf : lamf = En * Sf / a ^ 3) (evf : vf = En / b)
    (eEsf : Esf = vf * √(vf / lamf)) :
    En * deriv (fun En ↦ En / b * √(En / b / (En * √(1 - a ^ 2 / b ^ 2) / a ^ 3))) En / Esf = 1 := by
  subst eEsf evf elamf eSf
  have hder : HasDerivAt (fun En ↦ En / b * √(En / b / (En * √(1 - a ^ 2 / b ^ 2) / a ^ 3))) _ En :=
    ((hasDerivAt_id' _).div_const b).fun_mul ((((hasDerivAt_id' _).div_const b).fun_div (((hasDerivAt_id' _).mul_const (√(1 - a ^ 2 / b ^ 2))).div_const (a ^ 3)) hne2).sqrt (by positivity))
  rw [hder.deriv]
  grind

/-- The expression for the relative variance of the energy scale, 9/4 times the relative variance of vf plus 1/4 times that of lamf minus 3/2 times the covariance of their logarithms, equals e1² + (3 + g)²(e2² + e3²)/4. -/
theorem energy_scale_relative_variance_with_covariance (g e1 e2 e3 : ℝ) (hg : 0 < g) (he1 : 0 < e1) (he2 : 0 < e2) (he3 : 0 < e3) :
    9 / 4 * (e1 ^ 2 + e3 ^ 2) + 1 / 4 * (e1 ^ 2 + (3 + g) ^ 2 * e2 ^ 2 + g ^ 2 * e3 ^ 2) - 3 / 2 * (e1 ^ 2 - g * e3 ^ 2) = e1 ^ 2 + (3 + g) ^ 2 * (e2 ^ 2 + e3 ^ 2) / 4 := by
  ring

end EnergyScaleOfAWarpedDirac
